import Mathlib

/-!
# Cauchy pressure and Hill shear modulus of cubic crystals

A cubic crystal has the elastic constants a = C₁₁, b = C₁₂ and q = C₄₄. Its two shear moduli are g = (C₁₁ − C₁₂)/2 and C₄₄ = g·z, where z is the Zener ratio C₄₄/g. A polycrystal of this material has randomly oriented grains and the bulk modulus (a + 2b)/3. Two averages of its shear modulus are taken as given: the Voigt average (of stiffness), (a − b + 3q)/5 = g(2 + 3z)/5, and the Reuss average (of compliance), 5/(2/g + 3/(g·z)). Hill's shear modulus is the arithmetic mean of the two. The Cauchy pressure is C₁₂ − C₄₄.
-/

open Real

namespace CauchyPressureAndHillShearModulus

/-- The Cauchy pressure of a cubic crystal equals the bulk modulus minus five thirds of the Voigt shear modulus. -/
theorem cauchy_pressure_eq_bulk_sub_five_thirds_voigt_shear (a b q : ℝ) (ha : 0 < a) (hb : 0 < b) (hq : 0 < q) :
    b - q = (a + 2 * b) / 3 - 5 * (a - b + 3 * q) / 15 := by
  ring

/-- Hill's shear modulus equals the Voigt shear modulus times 1 − 3(z + 1/z − 2)/(6(z + 1/z) + 13), a factor that depends only on the Zener ratio z. -/
theorem hill_shear_eq_voigt_shear_mul_zener_factor (g z : ℝ) (hg : 0 < g) (hz : 0 < z) :
    (g * (2 + 3 * z) / 5 + 5 / (2 / g + 3 / (g * z))) / 2 = g * (2 + 3 * z) / 5 * (1 - 3 * (z + 1 / z - 2) / (6 * (z + 1 / z) + 13)) := by
  field_simp
  ring

end CauchyPressureAndHillShearModulus
